import Mathlib

/-!
# Lorentzian power spectral density of an exponentially correlated resist edge

The displacement of a resist edge from its mean position is modelled as a zero-mean, wide-sense stationary process with autocovariance C(u) = s²·exp(−|u|/xi). Here s is the line-edge roughness (one standard deviation), xi the correlation length and u the separation along the line. The spatial frequency f counts cycles per unit length, k = 2πf is the wavenumber and q = 2πf·xi the reduced frequency. The two-sided power spectral density is twice the cosine transform of C over u > 0, giving S = 2s²·xi/(1 + q²). Its low-frequency plateau is S₀ = 2s²·xi and its high-frequency tail is T/f², with T = s²/(2π²·xi). When two resists A and B of equal s are compared, xi and q belong to A, B has correlation length r·xi, and z stands for q². All variables are taken to be positive.
-/

open Real

namespace LorentzianPowerSpectralDensityOfAn

/-- For u > 0, the function F(u) = s²·xi·exp(−u/xi)·(k·xi·sin(ku) − cos(ku))/(1 + (k·xi)²) has the derivative C(u)·cos(ku) with respect to u. -/
theorem antiderivative_of_autocovariance_times_cosine (s xi u k : ℝ) (hs : 0 < s) (hxi : 0 < xi) (hu : 0 < u) (hk : 0 < k) :
    deriv (fun u ↦ s ^ 2 * xi * exp ((-u) / xi) * (k * xi * sin (k * u) - cos (k * u)) / (1 + (k * xi) ^ 2)) u = s ^ 2 * exp ((-u) / xi) * cos (k * u) := by
  have hder : HasDerivAt (fun u ↦ s ^ 2 * xi * exp ((-u) / xi) * (k * xi * sin (k * u) - cos (k * u)) / (1 + (k * xi) ^ 2)) _ u :=
    ((((hasDerivAt_id' _).fun_neg.div_const xi).exp.const_mul (s ^ 2 * xi)).fun_mul ((((hasDerivAt_id' _).const_mul k).sin.const_mul (k * xi)).fun_sub ((hasDerivAt_id' _).const_mul k).cos)).div_const (1 + (k * xi) ^ 2)
  rw [hder.deriv]
  field_simp
  ring

/-- With k = 2πf, −2 times the value at u = 0 of the antiderivative F of C(u)·cos(ku) equals the Lorentzian 2s²·xi/(1 + (2πf·xi)²). -/
theorem neg_two_mul_antiderivative_at_zero_eq_lorentzian (s xi f : ℝ) (hs : 0 < s) (hxi : 0 < xi) (hf : 0 < f) :
    (-2) * (s ^ 2 * xi * exp ((-0) / xi) * (2 * π * f * xi * sin (2 * π * f * 0) - cos (2 * π * f * 0)) / (1 + (2 * π * f * xi) ^ 2)) = 2 * s ^ 2 * xi / (1 + (2 * π * f * xi) ^ 2) := by
  simp
  ring

/-- The Lorentzian spectrum falls short of its plateau S₀ by the fraction 1 − S/S₀ = q²/(1 + q²). -/
theorem relative_deficit_of_spectrum_from_plateau (s xi q : ℝ) (hs : 0 < s) (hxi : 0 < xi) (hq : 0 < q) :
    1 - 2 * s ^ 2 * xi / (1 + q ^ 2) / (2 * s ^ 2 * xi) = q ^ 2 / (1 + q ^ 2) := by
  field_simp
  ring

/-- The Lorentzian spectrum falls short of its tail T/f² by the fraction 1 − S/(T/f²) = 1/(1 + (2πf·xi)²). -/
theorem relative_deficit_of_spectrum_from_tail (s xi f : ℝ) (hs : 0 < s) (hxi : 0 < xi) (hf : 0 < f) :
    1 - 2 * s ^ 2 * xi / (1 + (2 * π * f * xi) ^ 2) / (s ^ 2 / (2 * π ^ 2 * xi * f ^ 2)) = 1 / (1 + (2 * π * f * xi) ^ 2) := by
  field_simp
  ring

/-- For two resists of equal roughness, A with correlation length xi and B with r·xi, the ratio of the Lorentzian spectra at the same frequency is S_B/S_A = r(1 + q²)/(1 + r²q²). -/
theorem spectral_ratio_of_equally_rough_resists (s xi q r : ℝ) (hs : 0 < s) (hxi : 0 < xi) (hq : 0 < q) (hr : 0 < r) :
    2 * s ^ 2 * r * xi / (1 + (r * q) ^ 2) / (2 * s ^ 2 * xi / (1 + q ^ 2)) = r * (1 + q ^ 2) / (1 + r ^ 2 * q ^ 2) := by
  field_simp

/-- The spectral ratio S_B/S_A = r(1 + z)/(1 + r²z) has the derivative r(1 − r²)/(1 + r²z)² with respect to z, the squared reduced frequency of resist A. -/
theorem deriv_of_spectral_ratio_in_squared_reduced_frequency (r z : ℝ) (hr : 0 < r) (hz : 0 < z) :
    deriv (fun z ↦ r * (1 + z) / (1 + r ^ 2 * z)) z = r * (1 - r ^ 2) / (1 + r ^ 2 * z) ^ 2 := by
  have hder : HasDerivAt (fun z ↦ r * (1 + z) / (1 + r ^ 2 * z)) _ z :=
    (((hasDerivAt_id' _).const_add 1).const_mul r).fun_div (((hasDerivAt_id' _).const_mul (r ^ 2)).const_add 1) (by positivity)
  rw [hder.deriv]
  ring

end LorentzianPowerSpectralDensityOfAn
